import Mathlib

/-!
# Trial values for current spreading at a trench JFET channel mouth

In a trench JFET cell of period p, a channel of width a opens into a drift layer. Both have uniform resistivity and insulating side walls, and are long. The current per unit depth is Jp, and j₀(x) is the mouth current density for an equipotential mouth, with x measured from the channel midline. Costs are dissipations of the non-uniform part of the flow, written as specific resistance in units of ρp/π, where ρ is the drift resistivity.

rv is the channel resistivity divided by ρ. cn is the n-th channel moment of j₀, (1/(Jp))∫ j₀ cos(2πnx/a) dx over the mouth, here taken positive. kv is the sum of cn²/n over all n ≥ 1. Uv is the drift-side cost of a uniform mouth current minus that of j₀. Mv is the smallest integer not below p/a.
-/

open Real

namespace TrialValuesForCurrentSpreadingAt

/-- Let the mouth current be a mixture of j₀ and the uniform current, with uniform share λ = rv·kv/(Uv + rv·kv). Then the cost expression λ²·Uv + rv·(1 − λ)²·kv equals rv·kv/(1 + rv·kv/Uv). -/
theorem mixed_mouth_current_cost_at_chosen_share (rv kv Uv : ℝ) (hrv : 0 < rv) (hkv : 0 < kv) (hUv : 0 < Uv) :
    (rv * kv / (Uv + rv * kv)) ^ 2 * Uv + rv * (1 - rv * kv / (Uv + rv * kv)) ^ 2 * kv = rv * kv / (1 + rv * kv / Uv) := by
  field_simp
  ring

/-- Let the n-th channel moment cn change by h = −rv·Mv·cn/(1 + rv·Mv). Then the mode expression h²/Mv + rv·(cn + h)², taken without its weight 1/n, equals rv·cn²/(1 + Mv·rv). -/
theorem single_mode_cost_at_chosen_moment_change (cn rv Mv : ℝ) (hcn : 0 < cn) (hrv : 0 < rv) (hMv : 0 < Mv) :
    ((-rv) * Mv * cn / (1 + rv * Mv)) ^ 2 / Mv + rv * (cn + (-rv) * Mv * cn / (1 + rv * Mv)) ^ 2 = rv * cn ^ 2 / (1 + Mv * rv) := by
  field_simp
  ring

end TrialValuesForCurrentSpreadingAt
